import Mathlib

/-!
# Resistivity bounds for a polycrystal of tetragonal grains

A dense, single-phase bar of tetragonal grains, such as MoSi₂, is at uniform temperature in zero magnetic field. Its sides are insulated, its electrodes are ideal, each grain obeys Ohm's law, and grain boundaries do not scatter. A grain has resistivity pc along its fourfold axis and pa across it. ff is the volume average of cos²θ, where θ is the angle between that axis and the bar; random orientations give ff = 1/3. The theorems take pa, pc and ff positive.

The bar's resistivity lies between rpar = 1/((1 − ff)/pa + ff/pc), the inverse of the average conductivity along the bar, and rser = (1 − ff)·pa + ff·pc, the average resistivity along it. The theorems are identities for these two expressions; the bounding property itself is not proved here.
-/

open Real

namespace ResistivityBoundsForAPolycrystalOf

/-- The gap rser − rpar between the resistivity bounds equals the sum of (1 − rpar/pa)² and (1 − rpar/pc)², weighted by (1 − ff)·pa and ff·pc respectively. -/
theorem gap_between_bounds_eq_weighted_squares (pa pc ff rpar rser : ℝ) (hpa : 0 < pa) (hpc : 0 < pc) (hff : 0 < ff)
    (hne : (1 - ff) / pa + ff / pc ≠ 0) (erpar : rpar = 1 / ((1 - ff) / pa + ff / pc))
    (erser : rser = (1 - ff) * pa + ff * pc) :
    (1 - ff) * pa * (1 - rpar / pa) ^ 2 + ff * pc * (1 - rpar / pc) ^ 2 = rser - rpar := by
  subst erser erpar
  grind

/-- The gap 1/rpar − 1/rser between the corresponding conductivities equals the sum of (1 − pa/rser)² and (1 − pc/rser)², weighted by (1 − ff)/pa and ff/pc respectively. -/
theorem gap_between_inverse_bounds_eq_weighted_squares (pa pc ff rpar rser : ℝ) (hpa : 0 < pa) (hpc : 0 < pc) (hff : 0 < ff)
    (hne : (1 - ff) / pa + ff / pc ≠ 0) (hne1 : rser ≠ 0) (hne2 : rpar ≠ 0)
    (erpar : rpar = 1 / ((1 - ff) / pa + ff / pc)) (erser : rser = (1 - ff) * pa + ff * pc) :
    (1 - ff) * (1 - pa / rser) ^ 2 / pa + ff * (1 - pc / rser) ^ 2 / pc = 1 / rpar - 1 / rser := by
  subst erser erpar
  field_simp
  ring

/-- For randomly oriented grains, the upper bound (2·pa + pc)/3 divided by the lower bound 3/(2/pa + 1/pc) equals (5 + 2·pa/pc + 2·pc/pa)/9. -/
theorem ratio_of_bounds_for_random_grains (pa pc : ℝ) (hpa : 0 < pa) (hpc : 0 < pc) :
    (2 * pa + pc) / 3 / (3 / (2 / pa + 1 / pc)) = (5 + 2 * pa / pc + 2 * pc / pa) / 9 := by
  field_simp
  ring

/-- For randomly oriented grains, the ratio of the bounds minus one, which is the relative width of the interval, equals 2·(pa − pc)²/(9·pa·pc). -/
theorem relative_width_of_bounds_for_random_grains (pa pc : ℝ) (hpa : 0 < pa) (hpc : 0 < pc) :
    (5 + 2 * pa / pc + 2 * pc / pa) / 9 - 1 = 2 * (pa - pc) ^ 2 / (9 * pa * pc) := by
  field_simp
  ring

/-- The derivative of the upper bound (1 − ff)·pa + ff·pc with respect to ff is pc − pa. -/
theorem slope_of_upper_bound_in_texture_parameter (pa pc ff : ℝ) (hpa : 0 < pa) (hpc : 0 < pc) (hff : 0 < ff) :
    deriv (fun ff ↦ (1 - ff) * pa + ff * pc) ff = pc - pa := by
  have hder : HasDerivAt (fun ff ↦ (1 - ff) * pa + ff * pc) _ ff :=
    (((hasDerivAt_id' _).const_sub 1).mul_const pa).fun_add ((hasDerivAt_id' _).mul_const pc)
  rw [hder.deriv]
  ring

end ResistivityBoundsForAPolycrystalOf
